import Mathlib

/-!
# Fringing field at a plate edge and the capacitance of a strip over a ground plane

Two conducting plates of zero thickness, at heights ±dd/2 and potentials ±Vv/2, lie in a uniform, charge-free dielectric of permittivity ε. For semi-infinite plates (X ≤ 0), the conformal map X+iY = (dd/(2π))(1+w+exp w), with w = u+iv, gives the potential Vv·v/(2π) and the flux function Vv·u/(2π). The midplane is v = 0, where ze = exp u. The upper plate is v = π, with u < 0 on its inner face and u > 0 on its outer face. The variable y denotes u on the outer face, not a height.

For two strips of width Ww ≫ dd, the expansion of the capacitance per unit length is taken as given. By the image method, a strip at height hs above a grounded plane has twice the capacitance of a pair with dd = 2hs. Capacitances and surface charge densities are divided by ε.
-/

open Real

namespace FringingFieldAtAPlateEdge

/-- For real ze > 0, the edge map (dd/(2π))(1 + ln ze + ze) has the derivative (dd/(2π))(ze + 1)/ze with respect to ze, which is the Schwarz–Christoffel form. -/
theorem edge_map_derivative_has_schwarz_christoffel_form (dd ze : ℝ) (hdd : 0 < dd) (hze : 0 < ze) :
    deriv (fun ze ↦ dd / (2 * π) * (1 + log ze + ze)) ze = dd / (2 * π) * (ze + 1) / ze := by
  have hder : HasDerivAt (fun ze ↦ dd / (2 * π) * (1 + log ze + ze)) _ ze :=
    ((((hasDerivAt_id' _).log (by positivity)).const_add 1).fun_add (hasDerivAt_id' _)).const_mul (dd / (2 * π))
  rw [hder.deriv]
  field_simp
  ring

/-- On the upper plate, v = π, the horizontal coordinate is X = −s, where s = (dd/(2π))(exp u − 1 − u) is the distance from the edge. -/
theorem horizontal_position_on_upper_plate (u dd : ℝ) (hdd : 0 < dd) :
    dd / (2 * π) * (1 + u + exp u * cos π) = (-dd) / (2 * π) * (exp u - 1 - u) := by
  simp
  ring

/-- At the upper plate, v = π, the height Y = (dd/(2π))(v + exp u · sin v) satisfies −∂Y/∂v = (dd/(2π))(exp u − 1). -/
theorem height_derivative_at_upper_plate (u dd : ℝ) (hdd : 0 < dd) :
    -deriv (fun v ↦ dd / (2 * π) * (v + exp u * sin v)) π = dd / (2 * π) * (exp u - 1) := by
  have hder : HasDerivAt (fun v ↦ dd / (2 * π) * (v + exp u * sin v)) _ π :=
    ((hasDerivAt_id' _).fun_add ((hasDerivAt_id' _).sin.const_mul (exp u))).const_mul (dd / (2 * π))
  rw [hder.deriv]
  simp
  ring

/-- On the midplane, the field strength, written as Vv/(2π) divided by dX/du, equals (Vv/dd)/(1 + exp u). -/
theorem field_strength_on_midplane (u dd Vv : ℝ) (hdd : 0 < dd) (hVv : 0 < Vv)
    (hne : deriv (fun u ↦ dd / (2 * π) * (1 + u + exp u)) u ≠ 0) :
    Vv / (2 * π) / deriv (fun u ↦ dd / (2 * π) * (1 + u + exp u)) u = Vv / dd / (1 + exp u) := by
  have hder : HasDerivAt (fun u ↦ dd / (2 * π) * (1 + u + exp u)) _ u :=
    (((hasDerivAt_id' _).const_add 1).fun_add (hasDerivAt_id' _).exp).const_mul (dd / (2 * π))
  rw [hder.deriv]
  field_simp

/-- On the outer face, y > 0, the surface charge density over ε, (Vv/dd)/(exp y − 1), times the derivative of the distance from the edge with respect to y equals the constant Vv/(2π). -/
theorem outer_face_charge_per_unit_parameter_is_constant (dd Vv y : ℝ) (hdd : 0 < dd) (hVv : 0 < Vv) (hy : 0 < y) (hne : exp y - 1 ≠ 0) :
    Vv / dd / (exp y - 1) * deriv (fun y ↦ dd / (2 * π) * (exp y - 1 - y)) y = Vv / (2 * π) := by
  have hder : HasDerivAt (fun y ↦ dd / (2 * π) * (exp y - 1 - y)) _ y :=
    (((hasDerivAt_id' _).exp.sub_const 1).fun_sub (hasDerivAt_id' _)).const_mul (dd / (2 * π))
  rw [hder.deriv]
  field_simp

/-- Twice the wide-strip approximation to the capacitance of a pair, taken at spacing 2hs, equals (Ww/hs)[1 + (2hs/(πWw))(1 + ln(πWw/hs))], the corresponding approximation for a strip over a ground plane. -/
theorem strip_over_ground_capacitance_from_strip_pair (Ww hs : ℝ) (hWw : 0 < Ww) (hhs : 0 < hs) :
    2 * (Ww / (2 * hs) * (1 + 2 * hs / (π * Ww) * (1 + log (2 * π * Ww / (2 * hs))))) = Ww / hs * (1 + 2 * hs / (π * Ww) * (1 + log (π * Ww / hs))) := by
  ring

/-- Twice the next term in the capacitance of a pair, (dd/(π²Ww))(1/2 + ln(2πWw/dd)), taken at dd = 2hs, equals (4hs/(π²Ww))(1/2 + ln(πWw/hs)), the next term for a strip over a ground plane. -/
theorem strip_over_ground_correction_from_strip_pair (Ww hs : ℝ) (hWw : 0 < Ww) (hhs : 0 < hs) :
    2 * (2 * hs / (π ^ 2 * Ww) * (1 / 2 + log (2 * π * Ww / (2 * hs)))) = 4 * hs / (π ^ 2 * Ww) * (1 / 2 + log (π * Ww / hs)) := by
  ring

end FringingFieldAtAPlateEdge
